import Mathlib

/-!
# Rough-wall scattering in the subbands of a free-electron metal film

A free-electron film of mean thickness dd has two impenetrable walls, one flat and one rough. Here hb is ħ, mm the electron mass, kf the Fermi wavevector, k = nπ/dd the wavevector across the film in subband n, and en the in-plane kinetic energy. The roughness strength sm is the height autocorrelation of the rough wall integrated over the film plane; the roughness spectrum is taken to equal sm for all in-plane wavevector transfers up to 2·kf.

The following expressions are taken as given. A subband holds π·(2·mm·en/hb²)/(4π²) states per area and spin below en. To lowest order in the roughness and for many occupied subbands, Fermi's golden rule gives the scattering rate 1/τ = hb·sm·k²·kf³/(3π·mm·dd). An electron meets the rough wall once in each time 2·dd·mm/(hb·k). The local spacing of the subband levels is hb²·π·k/(mm·dd).
-/

open Real

namespace RoughWallScatteringInTheSubbands

/-- The derivative of a subband's number of states per area and spin with respect to the in-plane energy en is mm/(2π·hb²), independent of that energy. -/
theorem subband_density_of_states (hb mm en : ℝ) (hhb : 0 < hb) (hmm : 0 < mm) (hen : 0 < en) :
    deriv (fun en ↦ π * (2 * mm * en / hb ^ 2) / (4 * π ^ 2)) en = mm / (2 * π * hb ^ 2) := by
  have hder : HasDerivAt (fun en ↦ π * (2 * mm * en / hb ^ 2) / (4 * π ^ 2)) _ en :=
    ((((hasDerivAt_id' _).const_mul (2 * mm)).div_const (hb ^ 2)).const_mul π).div_const (4 * π ^ 2)
  rw [hder.deriv]
  field_simp
  ring

/-- The scattering rate multiplied by the time between encounters with the rough wall equals 2·sm·k·kf³/(3π), the scattering probability per encounter. -/
theorem scattering_probability_per_wall_encounter (dd hb mm sm k kf : ℝ) (hdd : 0 < dd) (hhb : 0 < hb) (hmm : 0 < mm) (hsm : 0 < sm)
    (hk : 0 < k) (hkf : 0 < kf) :
    hb * sm * k ^ 2 * kf ^ 3 / (3 * π * mm * dd) * 2 * dd * mm / (hb * k) = 2 * sm * k * kf ^ 3 / (3 * π) := by
  field_simp

/-- The level width hb/τ divided by the local subband spacing equals the scattering probability per encounter, 2·sm·k·kf³/(3π), divided by 2π. -/
theorem level_width_over_spacing_eq_probability_div_two_pi (dd hb mm sm k kf : ℝ) (hdd : 0 < dd) (hhb : 0 < hb) (hmm : 0 < mm) (hsm : 0 < sm)
    (hk : 0 < k) (hkf : 0 < kf) :
    hb * (hb * sm * k ^ 2 * kf ^ 3 / (3 * π * mm * dd)) / (hb ^ 2 * π * k / (mm * dd)) = 2 * sm * k * kf ^ 3 / (3 * π) / (2 * π) := by
  field_simp

end RoughWallScatteringInTheSubbands
